import Mathlib

/-!
# Clamped-free beam: static stiffness, tip slope and the tip value of a bending mode

A uniform Euler–Bernoulli beam with small slope is clamped at x = 0 and free at x = Ls, where Ls is its length. Bs is its bending stiffness EI, Young's modulus times the second moment of area. A static transverse force Ps at the tip produces the deflection w(x) = Ps·x²(3Ls − x)/(6Bs).

For undamped vibration at angular frequency ω, the dimensionless wavenumber al satisfies al⁴ = μω²Ls⁴/Bs, with μ the mass per length. With ξ = x/Ls, the mode shapes have the form φ(ξ) = cosh(al·ξ) − cos(al·ξ) − σ(sinh(al·ξ) − sin(al·ξ)), where σ = (cosh al + cos al)/(sinh al + sin al). The tip is at ξ = 1. The forms of w and φ are taken as given, and Ls, Bs, Ps and al are positive.
-/

open Real

namespace ClampedFreeBeamStaticStiffnessTip

/-- The tip force Ps divided by the static tip deflection w(Ls), which is the spring constant of the beam, equals 3Bs/Ls³. -/
theorem static_spring_constant_under_end_load (Ls Ps Bs : ℝ) (hLs : 0 < Ls) (hPs : 0 < Ps) (hBs : 0 < Bs)
    (hne : Ps * Ls ^ 2 * (3 * Ls - Ls) / (6 * Bs) ≠ 0) :
    Ps / (Ps * Ls ^ 2 * (3 * Ls - Ls) / (6 * Bs)) = 3 * Bs / Ls ^ 3 := by
  field_simp
  ring

/-- For the static deflection under an end load, the tip deflection w(Ls) equals 2Ls/3 times the slope dw/dx at the tip. -/
theorem tip_deflection_eq_two_thirds_length_mul_tip_slope (Ls Ps Bs : ℝ) (hLs : 0 < Ls) (hPs : 0 < Ps) (hBs : 0 < Bs) :
    Ps * Ls ^ 2 * (3 * Ls - Ls) / (6 * Bs) = 2 * Ls / 3 * deriv (fun x ↦ Ps * x ^ 2 * (3 * Ls - x) / (6 * Bs)) Ls := by
  have hder : HasDerivAt (fun x ↦ Ps * x ^ 2 * (3 * Ls - x) / (6 * Bs)) _ Ls :=
    ((((hasDerivAt_id' _).fun_pow 2).const_mul Ps).fun_mul ((hasDerivAt_id' _).const_sub (3 * Ls))).div_const (6 * Bs)
  rw [hder.deriv]
  ring

/-- Provided sinh al + sin al ≠ 0, the mode shape has the tip value φ(1) = 2(cosh al · sin al − cos al · sinh al)/(sinh al + sin al). -/
theorem mode_shape_value_at_tip (al : ℝ) (hal : 0 < al) (hne : sinh al + sin al ≠ 0) :
    cosh (al * 1) - cos (al * 1) - (cosh al + cos al) / (sinh al + sin al) * (sinh (al * 1) - sin (al * 1)) = 2 * (cosh al * sin al - cos al * sinh al) / (sinh al + sin al) := by
  field_simp
  ring

end ClampedFreeBeamStaticStiffnessTip
